import Mathlib

/-!
# Interpolated pair distances in the octahedral tilt reversal of CaTiO₃

A tilt-reversal path in CaTiO₃ interpolates positions or pair distances between end structures R (f=0) and P (f=1). An atom pair has vector (x1,y1,z1) in R and (x2,y2,z2) in P. R2 and P2 are their squared lengths, D2 is the squared length of their difference, and rf2 is the pair's squared length when positions are interpolated linearly. N counts atoms. s is a pair's current distance and t its linearly interpolated target distance.

The uniformly scaled frame around a bridging O has two Ti at (±q,0,0) and four Ca at (0,±q,±q), in units where q=1 in both end structures. Each of its 15 pairs has distance gq and target g, with g = 2, 2√2 or √3. Sframe is their linear synchronous transit (LST) sum of (distance − target)²/target⁴, and K = 25/6 is their sum of 1/g².
-/

open Real

namespace InterpolatedPairDistancesInTheOctahedral

/-- When positions are interpolated linearly, the squared length of a pair at f > 0 equals the linear interpolation of its squared end lengths minus f(1 − f) times the squared change of the pair vector. -/
theorem interpolated_pair_squared_length (x1 y1 z1 x2 y2 z2 f D2 P2 R2 rf2 : ℝ) (hf : 0 < f)
    (eD2 : D2 = (x2 - x1) ^ 2 + (y2 - y1) ^ 2 + (z2 - z1) ^ 2)
    (eP2 : P2 = x2 ^ 2 + y2 ^ 2 + z2 ^ 2) (eR2 : R2 = x1 ^ 2 + y1 ^ 2 + z1 ^ 2)
    (erf2 : rf2 = ((1 - f) * x1 + f * x2) ^ 2 + ((1 - f) * y1 + f * y2) ^ 2 + ((1 - f) * z1 + f * z2) ^ 2) :
    rf2 = (1 - f) * R2 + f * P2 - f * (1 - f) * D2 := by
  subst erf2 eR2 eP2 eD2
  ring

/-- The number of pair distances, N(N − 1)/2, minus the number of internal coordinates of N non-collinear atoms, 3N − 6, equals (N − 3)(N − 4)/2. -/
theorem pair_count_minus_internal_coordinate_count (N : ℝ) (hN : 0 < N) :
    N * (N - 1) / 2 - (3 * N - 6) = (N - 3) * (N - 4) / 2 := by
  ring

/-- For a positive distance s and a fixed positive target t, the term (s − t)²/s⁴ of the image dependent pair potential (IDPP) has the derivative 2(s − t)(2t − s)/s⁵ with respect to s. -/
theorem idpp_pair_term_derivative (s t : ℝ) (hs : 0 < s) (ht : 0 < t) :
    deriv (fun s ↦ (s - t) ^ 2 / s ^ 4) s = 2 * (s - t) * (2 * t - s) / s ^ 5 := by
  have hder : HasDerivAt (fun s ↦ (s - t) ^ 2 / s ^ 4) _ s :=
    (((hasDerivAt_id' _).sub_const t).fun_pow 2).fun_div ((hasDerivAt_id' _).fun_pow 4) (by positivity)
  rw [hder.deriv]
  field_simp
  ring

/-- In the uniformly scaled frame, the LST terms of the five pairs with target 2 (one Ti–Ti, four Ca–Ca), the two Ca–Ca pairs with target 2√2 and the eight Ti–Ca pairs with target √3 add up to K(q − 1)², with K = 25/6. -/
theorem scaled_frame_lst_sum_is_quadratic (q K Sframe : ℝ) (hq : 0 < q) (eK : K = 25 / 6)
    (eSframe : Sframe = 5 * (2 * q - 2) ^ 2 / 2 ^ 4 + 2 * (2 * √2 * q - 2 * √2) ^ 2 / (2 * √2) ^ 4 + 8 * (√3 * q - √3) ^ 2 / (√3) ^ 4) :
    Sframe = K * (q - 1) ^ 2 := by
  subst eSframe eK
  grind

end InterpolatedPairDistancesInTheOctahedral
